import Mathlib

/-!
# Three-molecule Mayer expansion and the hard-rod cluster integral

Identical classical molecules interact through a pair potential u. At temperature T, the Mayer bond of molecules i and j is fᵢⱼ = exp(−uᵢⱼ/kT) − 1. The configuration integral Zₙ of n molecules integrates the product of the factors 1 + fᵢⱼ over all positions. In the first theorem, x, y and r are the three bonds f₁₂, f₁₃ and f₂₃ (r is a bond, not a distance), taken to be positive.

The cluster integral w₃ integrates only the terms that link all three molecules, and w₃ = Z₃ − 3Z₁Z₂ + 2Z₁³. The second theorem concerns hard rods of length a whose centres lie on a segment of length L. For L ≥ 2a, their configuration integrals are Z₁ = L, Z₂ = (L − a)² and Z₃ = (L − 2a)³. These expressions and the relation for w₃ are taken as given.
-/

open Real

namespace ThreeMoleculeMayerExpansionAndThe

/-- For positive Mayer bonds x, y and r, the product (1 + x)(1 + y)(1 + r) is a sum of eight terms: one without bonds, three with a single bond, three chains of two bonds and one triangle. -/
theorem three_bond_product_expands_into_eight_terms (r x y : ℝ) (hr : 0 < r) (hx : 0 < x) (hy : 0 < y) :
    (1 + x) * (1 + y) * (1 + r) = 1 + x + y + r + x * y + x * r + y * r + x * y * r := by
  ring

/-- For positive L and a, the hard-rod expression for w₃, (L − 2a)³ − 3L(L − a)² + 2L³, equals 9a²L − 8a³. The terms cubic and quadratic in the segment length L cancel. -/
theorem hard_rod_three_cluster_expression_linear_in_length (L a : ℝ) (hL : 0 < L) (ha : 0 < a) :
    (L - 2 * a) ^ 3 - 3 * L * (L - a) ^ 2 + 2 * L ^ 3 = 9 * a ^ 2 * L - 8 * a ^ 3 := by
  ring

end ThreeMoleculeMayerExpansionAndThe
